import Mathlib

/-!
# Metal yield of reversible transmetalation with competing desorption

Adsorbed Cu(dmap)₂ (dmap = dimethylamino-2-propoxide) exchanges ligands with steadily supplied ZnEt₂ to give CuEt₂, at rate k1. The CuEt₂ returns to the original complex at rate kr or eliminates butane to leave copper metal at rate k2. The original complex can also desorb for good, at rate kd. All four are positive, constant first-order rates.

Y = k1·k2/Det, with Det = k1·k2 + kd·(kr + k2), is the fraction of complexes, all starting as Cu(dmap)₂, that end as metal. The probability that the next exit is exchange from Cu(dmap)₂ is p; that it is elimination from CuEt₂ is q. The adsorbed populations decay with two rates, whose sum is sm, product Det and difference disc = √((k1 + kd − kr − k2)² + 4·k1·kr).
-/

open Real

namespace MetalYieldOfReversibleTransmetalationWith

/-- The square of disc equals sm² − 4·Det, the discriminant of the quadratic equation for the two decay rates. -/
theorem disc_sq_eq_decay_rate_discriminant (k1 kr k2 kd Det disc sm : ℝ) (hk1 : 0 < k1) (hkr : 0 < kr) (hk2 : 0 < k2) (hkd : 0 < kd)
    (eDet : Det = k1 * k2 + kd * (kr + k2))
    (edisc : disc = √((k1 + kd - kr - k2) ^ 2 + 4 * k1 * kr)) (esm : sm = k1 + kd + kr + k2) :
    disc ^ 2 = sm ^ 2 - 4 * Det := by
  subst esm edisc eDet
  rw [Real.sq_sqrt (by positivity)]
  ring

/-- The expression p·q/(1 − p·(1 − q)), built from the exit probabilities, equals the metal yield Y. -/
theorem yield_from_exit_probabilities (k1 kr k2 kd Det Y p q : ℝ) (hk1 : 0 < k1) (hkr : 0 < kr) (hk2 : 0 < k2) (hkd : 0 < kd)
    (hne : 1 - p * (1 - q) ≠ 0) (eDet : Det = k1 * k2 + kd * (kr + k2))
    (eY : Y = k1 * k2 / Det) (ep : p = k1 / (k1 + kd)) (eq : q = k2 / (kr + k2)) :
    p * q / (1 - p * (1 - q)) = Y := by
  subst eq ep eY eDet
  grind

/-- The derivative of the metal yield with respect to the logarithm of the exchange rate k1 is Y·(1 − Y). -/
theorem yield_log_sensitivity_to_exchange (k1 kr k2 kd Det Y : ℝ) (hk1 : 0 < k1) (hkr : 0 < kr) (hk2 : 0 < k2) (hkd : 0 < kd)
    (eDet : Det = k1 * k2 + kd * (kr + k2)) (eY : Y = k1 * k2 / Det) :
    k1 * deriv (fun k1 ↦ k1 * k2 / (k1 * k2 + kd * (kr + k2))) k1 = Y * (1 - Y) := by
  subst eY eDet
  have hder : HasDerivAt (fun k1 ↦ k1 * k2 / (k1 * k2 + kd * (kr + k2))) _ k1 :=
    ((hasDerivAt_id' _).mul_const k2).fun_div (((hasDerivAt_id' _).mul_const k2).add_const (kd * (kr + k2))) (by positivity)
  rw [hder.deriv]
  field_simp

/-- The derivative of the metal yield with respect to the logarithm of the desorption rate kd is −Y·(1 − Y). -/
theorem yield_log_sensitivity_to_desorption (k1 kr k2 kd Det Y : ℝ) (hk1 : 0 < k1) (hkr : 0 < kr) (hk2 : 0 < k2) (hkd : 0 < kd)
    (eDet : Det = k1 * k2 + kd * (kr + k2)) (eY : Y = k1 * k2 / Det) :
    kd * deriv (fun kd ↦ k1 * k2 / (k1 * k2 + kd * (kr + k2))) kd = (-Y) * (1 - Y) := by
  subst eY eDet
  have hder : HasDerivAt (fun kd ↦ k1 * k2 / (k1 * k2 + kd * (kr + k2))) _ kd :=
    (hasDerivAt_const _ (k1 * k2)).fun_div (((hasDerivAt_id' _).mul_const (kr + k2)).const_add (k1 * k2)) (by positivity)
  rw [hder.deriv]
  field_simp
  ring

/-- The derivative of the metal yield with respect to the logarithm of the elimination rate k2 is Y·(1 − Y)·kr/(kr + k2). -/
theorem yield_log_sensitivity_to_elimination (k1 kr k2 kd Det Y : ℝ) (hk1 : 0 < k1) (hkr : 0 < kr) (hk2 : 0 < k2) (hkd : 0 < kd)
    (eDet : Det = k1 * k2 + kd * (kr + k2)) (eY : Y = k1 * k2 / Det) :
    k2 * deriv (fun k2 ↦ k1 * k2 / (k1 * k2 + kd * (kr + k2))) k2 = Y * (1 - Y) * kr / (kr + k2) := by
  subst eY eDet
  have hder : HasDerivAt (fun k2 ↦ k1 * k2 / (k1 * k2 + kd * (kr + k2))) _ k2 :=
    ((hasDerivAt_id' _).const_mul k1).fun_div (((hasDerivAt_id' _).const_mul k1).fun_add (((hasDerivAt_id' _).const_add kr).const_mul kd)) (by positivity)
  rw [hder.deriv]
  field_simp
  ring

/-- The derivative of the metal yield with respect to the logarithm of the reverse exchange rate kr is −Y·(1 − Y)·kr/(kr + k2). -/
theorem yield_log_sensitivity_to_reverse_exchange (k1 kr k2 kd Det Y : ℝ) (hk1 : 0 < k1) (hkr : 0 < kr) (hk2 : 0 < k2) (hkd : 0 < kd)
    (eDet : Det = k1 * k2 + kd * (kr + k2)) (eY : Y = k1 * k2 / Det) :
    kr * deriv (fun kr ↦ k1 * k2 / (k1 * k2 + kd * (kr + k2))) kr = (-Y) * (1 - Y) * kr / (kr + k2) := by
  subst eY eDet
  have hder : HasDerivAt (fun kr ↦ k1 * k2 / (k1 * k2 + kd * (kr + k2))) _ kr :=
    (hasDerivAt_const _ (k1 * k2)).fun_div ((((hasDerivAt_id' _).add_const k2).const_mul kd).const_add (k1 * k2)) (by positivity)
  rw [hder.deriv]
  field_simp
  ring

/-- The metal yield of a complex that starts as CuEt₂, written as q + (1 − q)·Y, equals k2·(k1 + kd)/Det. -/
theorem yield_starting_from_exchanged_state (k1 kr k2 kd Det Y q : ℝ) (hk1 : 0 < k1) (hkr : 0 < kr) (hk2 : 0 < k2) (hkd : 0 < kd)
    (eDet : Det = k1 * k2 + kd * (kr + k2)) (eY : Y = k1 * k2 / Det)
    (eq : q = k2 / (kr + k2)) :
    q + (1 - q) * Y = k2 * (k1 + kd) / Det := by
  subst eq eY eDet
  field_simp
  ring

end MetalYieldOfReversibleTransmetalationWith
